import Mathlib

/-!
# Ternary eutectic of a Sn-Ag-Cu solder melt

A melt of tin, silver and copper is in equilibrium with pure solid tin, Ag₃Sn and Cu₆Sn₅ at fixed pressure. Tin obeys Raoult's law and the solutes obey Henry's law with coefficients independent of composition; the heats of fusion and solution are constant.

nS, nA and nB are the amounts of Sn, Ag and Cu in the melt in moles. t is the absolute temperature, tm the melting point of pure tin, y = tm − t the depression below it, l the molar heat of fusion of tin and r the gas constant. q and p are the heats of solution of Ag₃Sn and Cu₆Sn₅ per mole of Ag and of Cu. u and v are the solubilities of Ag and Cu in the melt, as mole fractions, extrapolated to tm.
-/

open Real

namespace TernaryEutecticOfASnAg

/-- The derivative of the ideal Gibbs energy of mixing, divided by RT, with respect to the amount of tin is the logarithm of the mole fraction of tin. -/
theorem deriv_ideal_mixing_energy_wrt_tin_eq_log_mole_fraction (nS nA nB : ℝ) (hnS : 0 < nS) (hnA : 0 < nA) (hnB : 0 < nB) :
    deriv (fun nS ↦ nS * log (nS / (nS + nA + nB)) + nA * log (nA / (nS + nA + nB)) + nB * log (nB / (nS + nA + nB))) nS = log (nS / (nS + nA + nB)) := by
  have hder : HasDerivAt (fun nS ↦ nS * log (nS / (nS + nA + nB)) + nA * log (nA / (nS + nA + nB)) + nB * log (nB / (nS + nA + nB))) _ nS :=
    (((hasDerivAt_id' _).fun_mul (((hasDerivAt_id' _).fun_div (((hasDerivAt_id' _).add_const nA).add_const nB) (by positivity)).log (by positivity))).fun_add ((((hasDerivAt_const _ nA).fun_div (((hasDerivAt_id' _).add_const nA).add_const nB) (by positivity)).log (by positivity)).const_mul nA)).fun_add ((((hasDerivAt_const _ nB).fun_div (((hasDerivAt_id' _).add_const nA).add_const nB) (by positivity)).log (by positivity)).const_mul nB)
  rw [hder.deriv]
  field_simp
  ring

/-- For the Gibbs energy of fusion l(1 − t/tm), the derivative of its quotient by temperature with respect to temperature is −l/t². -/
theorem deriv_fusion_gibbs_energy_div_temperature (t tm l : ℝ) (ht : 0 < t) (htm : 0 < tm) (hl : 0 < l) :
    deriv (fun t ↦ l * (1 - t / tm) / t) t = (-l) / t ^ 2 := by
  have hder : HasDerivAt (fun t ↦ l * (1 - t / tm) / t) _ t :=
    ((((hasDerivAt_id' _).div_const tm).const_sub 1).const_mul l).fun_div (hasDerivAt_id' _) (by positivity)
  rw [hder.deriv]
  ring

/-- The exponential solubility law for silver, with the value u at tm, has a logarithm whose temperature derivative is q/(r t²). -/
theorem deriv_log_silver_solubility_wrt_temperature (t tm r q u : ℝ) (ht : 0 < t) (htm : 0 < tm) (hr : 0 < r) (hq : 0 < q) (hu : 0 < u) :
    deriv (fun t ↦ log (u * exp ((-(q / r)) * (1 / t - 1 / tm)))) t = q / (r * t ^ 2) := by
  have hder : HasDerivAt (fun t ↦ log (u * exp ((-(q / r)) * (1 / t - 1 / tm)))) _ t :=
    (((((hasDerivAt_const _ 1).fun_div (hasDerivAt_id' _) (by positivity)).sub_const (1 / tm)).const_mul (-(q / r))).exp.const_mul u).log (by positivity)
  rw [hder.deriv]
  field_simp
  ring

/-- The difference between the inverse temperature and the inverse melting point of tin has the derivative 1/tm² with respect to the depression y, at y = 0. -/
theorem deriv_inverse_temperature_difference_at_zero_depression (tm : ℝ) (htm : 0 < tm) (hne : tm - 0 ≠ 0) :
    deriv (fun y ↦ 1 / (tm - y) - 1 / tm) 0 = 1 / tm ^ 2 := by
  have hder : HasDerivAt (fun y ↦ 1 / (tm - y) - 1 / tm) _ 0 :=
    ((hasDerivAt_const _ 1).fun_div ((hasDerivAt_id' _).const_sub tm) (by positivity)).sub_const (1 / tm)
  rw [hder.deriv]
  ring

/-- With the inverse temperature difference approximated by y/tm², the silver solubility has the derivative −u q/(r tm²) with respect to the depression y, at y = 0. -/
theorem deriv_silver_solubility_at_zero_depression (tm r q u : ℝ) (htm : 0 < tm) (hr : 0 < r) (hq : 0 < q) (hu : 0 < u) :
    deriv (fun y ↦ u * exp ((-(q / r)) * y / tm ^ 2)) 0 = (-u) * q / (r * tm ^ 2) := by
  have hder : HasDerivAt (fun y ↦ u * exp ((-(q / r)) * y / tm ^ 2)) _ 0 :=
    (((hasDerivAt_id' _).const_mul (-(q / r))).div_const (tm ^ 2)).exp.const_mul u
  rw [hder.deriv]
  simp
  ring

/-- The depression (r tm²/l)(u + v)/(1 + (q u + p v)/l) equals r tm²/l times the sum of the linearized silver and copper solubilities at that same depression. -/
theorem eutectic_depression_formula_solves_linearized_equation (tm l r q p u v : ℝ) (htm : 0 < tm) (hl : 0 < l) (hr : 0 < r) (hq : 0 < q) (hp : 0 < p)
    (hu : 0 < u) (hv : 0 < v) :
    r * tm ^ 2 / l * (u * (1 - q * (r * tm ^ 2 / l * (u + v) / (1 + (q * u + p * v) / l)) / (r * tm ^ 2)) + v * (1 - p * (r * tm ^ 2 / l * (u + v) / (1 + (q * u + p * v) / l)) / (r * tm ^ 2))) - r * tm ^ 2 / l * (u + v) / (1 + (q * u + p * v) / l) = 0 := by
  field_simp
  ring

end TernaryEutecticOfASnAg
